import Mathlib

/-!
# Gate area of stacked nanosheets when the sheet width changes

A nanosheet transistor has n stacked sheets under a gate of length L. Each sheet has a rectangular cross-section of width a and thickness b, both positive, and is gated on all four faces. The total gate area is therefore 2·n·L·(a + b). The sheet width is doubled or halved, or each sheet is replaced by two sheets of half the width. The sheet thickness and the gate length stay fixed, and so does the number of sheets in the first two changes. Area ratios are new area over original area, with the common factor 2·n·L cancelled.
-/

open Real

namespace GateAreaOfStackedNanosheetsWhen

/-- Doubling the sheet width multiplies the gate area by 2 − b/(a + b). -/
theorem gate_area_ratio_of_doubled_width (a b : ℝ) (ha : 0 < a) (hb : 0 < b) :
    (2 * a + b) / (a + b) = 2 - b / (a + b) := by
  field_simp
  ring

/-- Halving the sheet width multiplies the gate area by 1/2 + b/(2(a + b)). -/
theorem gate_area_ratio_of_halved_width (a b : ℝ) (ha : 0 < a) (hb : 0 < b) :
    (a / 2 + b) / (a + b) = 1 / 2 + b / (2 * (a + b)) := by
  field_simp
  ring

/-- The sums of width and thickness for a sheet of doubled width and for one of halved width have a product that equals the square of the original sum plus half the sheet's cross-sectional area. -/
theorem doubled_and_halved_width_product (a b : ℝ) (ha : 0 < a) (hb : 0 < b) :
    (2 * a + b) * (a / 2 + b) = (a + b) ^ 2 + a * b / 2 := by
  ring

/-- Dividing the same total sheet width among twice as many sheets multiplies the gate area by 1 + b/(a + b). -/
theorem gate_area_ratio_of_twice_as_many_half_width_sheets (a b : ℝ) (ha : 0 < a) (hb : 0 < b) :
    2 * (a / 2 + b) / (a + b) = 1 + b / (a + b) := by
  field_simp
  ring

end GateAreaOfStackedNanosheetsWhen
